import Mathlib

/-!
# Unimolecular decay through two phase-space bottlenecks: the characteristic polynomial of the rate matrix

A classical complex decays under an area-preserving Poincaré map. Region 1 (area a1) lies between an invariant core and an intramolecular barrier, region 2 (area a2) between barrier and separatrix. Per return, area f1 crosses the barrier and area f2 the separatrix, each way. No point crosses both in one return, the outside starts empty, escape is final, and each region is uniformly populated before each return.

The transition probabilities per return are k₁₂ = f1/a1 (1→2), k₂₁ = f1/a2 (2→1) and k₂ = f2/a2 (escape). The rate matrix has trace sg = k₁₂+k₂₁+k₂ and characteristic polynomial Q(z) = z² − sg·z + k₁₂k₂, written Qz, whose roots are the fractions the two decay modes lose per return. The statistical rate per return is s₀ = f2/(a1+a2), and the area fractions are w₁ = a1/(a1+a2), w₂ = a2/(a1+a2). All variables are positive.
-/

open Real

namespace UnimolecularDecayThroughTwoPhaseSpace

/-- At the probability k₁₂ of passing from region 1 to region 2, the characteristic polynomial has the value Q(k₁₂) = −f1²/(a1·a2), which is −k₁₂k₂₁. -/
theorem char_poly_at_barrier_crossing_probability (a1 a2 f1 f2 : ℝ) (ha1 : 0 < a1) (ha2 : 0 < a2) (hf1 : 0 < f1) (hf2 : 0 < f2) :
    (f1 / a1) ^ 2 - (f1 / a1 + f1 / a2 + f2 / a2) * (f1 / a1) + f1 * f2 / (a1 * a2) = (-f1 ^ 2) / (a1 * a2) := by
  ring

/-- In terms of the statistical rate s₀, the characteristic polynomial is Q(z) = (k₁₂ + k₂₁)(s₀ − z) − z(k₂ − z). -/
theorem char_poly_in_terms_of_statistical_rate (z a1 a2 f1 f2 sg Qz : ℝ) (hz : 0 < z) (ha1 : 0 < a1) (ha2 : 0 < a2) (hf1 : 0 < f1)
    (hf2 : 0 < f2) (esg : sg = f1 / a1 + f1 / a2 + f2 / a2)
    (eQz : Qz = z ^ 2 - sg * z + f1 * f2 / (a1 * a2)) :
    Qz = (f1 / a1 + f1 / a2) * (f2 / (a1 + a2) - z) - z * (f2 / a2 - z) := by
  subst eQz esg
  field_simp
  ring

/-- At the statistical rate, the characteristic polynomial has the value Q(s₀) = −w₁w₂k₂². -/
theorem char_poly_at_statistical_rate (a1 a2 f1 f2 : ℝ) (ha1 : 0 < a1) (ha2 : 0 < a2) (hf1 : 0 < f1) (hf2 : 0 < f2) :
    (f2 / (a1 + a2)) ^ 2 - (f1 / a1 + f1 / a2 + f2 / a2) * (f2 / (a1 + a2)) + f1 * f2 / (a1 * a2) = (-a1) * a2 / (a1 + a2) ^ 2 * (f2 / a2) ^ 2 := by
  field_simp
  ring

/-- The characteristic polynomial is Q(z) = (k₁₂ − z)(k₂ − z) − k₂₁z, a product minus a term for passage from region 2 back to region 1. -/
theorem char_poly_as_product_minus_back_crossing_term (z a1 a2 f1 f2 sg Qz : ℝ) (hz : 0 < z) (ha1 : 0 < a1) (ha2 : 0 < a2) (hf1 : 0 < f1)
    (hf2 : 0 < f2) (esg : sg = f1 / a1 + f1 / a2 + f2 / a2)
    (eQz : Qz = z ^ 2 - sg * z + f1 * f2 / (a1 * a2)) :
    Qz = (f1 / a1 - z) * (f2 / a2 - z) - f1 / a2 * z := by
  subst eQz esg
  ring

end UnimolecularDecayThroughTwoPhaseSpace
